import Mathlib

/-!
# Localised mode of a light mass defect in a harmonic chain

An infinite chain of atoms of mass M is joined by identical harmonic springs of constant β between nearest neighbours. The atom at site 0 is replaced by a lighter one of mass M′, with the springs unchanged. In a localised mode of angular frequency ω above the band, the displacement amplitudes are uₙ = u₀(−qf)^|n|, so qf is the ratio of the magnitudes of successive amplitudes going away from the defect. The mass defect is s = 1 − M′/M, with 0 < s < 1 for a lighter atom. The top of the band of the chain without the defect is ω_max, where ω_max² = 4β/M. The equation of motion of the host atoms gives ω²/ω_max² = (1 + qf)²/(4·qf), and that of the defect atom gives ω²/ω_max² = (1 + qf)/(2(1 − s)).
-/

open Real

namespace LocalisedModeOfALightMass

/-- For qf = (1 − s)/(1 + s), the squared frequency ratio ω²/ω_max² in the form given by the host atoms, (1 + qf)²/(4·qf), equals 1/(1 − s²). -/
theorem host_atom_frequency_ratio_sq_eq (s qf : ℝ) (hs : 0 < s) (hne : 4 * qf ≠ 0) (hne1 : 1 - s ^ 2 ≠ 0)
    (eqf : qf = (1 - s) / (1 + s)) :
    (1 + qf) ^ 2 / (4 * qf) = 1 / (1 - s ^ 2) := by
  subst eqf
  grind

/-- For qf = (1 − s)/(1 + s), the squared frequency ratio ω²/ω_max² in the form given by the defect atom, (1 + qf)/(2(1 − s)), equals 1/(1 − s²). -/
theorem defect_atom_frequency_ratio_sq_eq (s qf : ℝ) (hs : 0 < s) (hne : 2 * (1 - s) ≠ 0) (hne1 : 1 - s ^ 2 ≠ 0)
    (eqf : qf = (1 - s) / (1 + s)) :
    (1 + qf) / (2 * (1 - s)) = 1 / (1 - s ^ 2) := by
  subst eqf
  grind

end LocalisedModeOfALightMass
